import Mathlib

/-!
# Plasmon energy versus electron recoil at the Fermi surface of an electron gas

Consider a uniform, spin-unpolarised electron gas at zero temperature, in Hartree atomic units, with levels ε_k = k²/2, Fermi wavevector k_F and Fermi energy E_F = k_F²/2. Screening is described by a single plasmon pole with the assumed dispersion ω_q² = ω_p² + k_F²q²/3 + q⁴/4, where ω_p is the plasma frequency. The GW Coulomb hole, evaluated on shell at k = k_F, has the energy denominator ω_q − Δ, where Δ = ε_k − ε_(k−q).

In the theorems, x = q/k_F is the transferred wavevector in units of k_F, and P = ω_p/E_F is the plasma energy in units of E_F; both are positive. Thus (ω_q/E_F)² = P² + 4x²/3 + x⁴, and the largest value of Δ/E_F over all directions of q is x(2 − x). The theorems are algebraic identities for the difference of the squares of these two energies.
-/

open Real

namespace PlasmonEnergyVersusElectronRecoilAt

/-- In units of E_F, the squared plasmon energy P² + 4x²/3 + x⁴ minus the square of the largest energy transfer x(2 − x) equals the cubic P² − 8x²/3 + 4x³. -/
theorem plasmon_energy_sq_sub_max_transfer_sq_eq_cubic (x P : ℝ) (hx : 0 < x) (hP : 0 < P) :
    P ^ 2 + 4 * x ^ 2 / 3 + x ^ 4 - x ^ 2 * (2 - x) ^ 2 = P ^ 2 - 8 * x ^ 2 / 3 + 4 * x ^ 3 := by
  ring

/-- The cubic P² − 8x²/3 + 4x³, the difference between the squared plasmon energy and the squared largest energy transfer, equals the x-independent term P² − 2(4/9)³ plus 4(x − 4/9)²(x + 2/9). -/
theorem cubic_eq_constant_plus_factored_term (x P : ℝ) (hx : 0 < x) (hP : 0 < P) :
    P ^ 2 - 8 * x ^ 2 / 3 + 4 * x ^ 3 = P ^ 2 - 2 * (4 / 9) ^ 3 + 4 * (x - 4 / 9) ^ 2 * (x + 2 / 9) := by
  ring

end PlasmonEnergyVersusElectronRecoilAt
